import Mathlib

/-!
# Adsorption and desorption of C₄F₈ on cooled SiO₂

C₄F₈ physisorbs on cooled SiO₂, with at most one molecule per surface site. The coverage is the fraction of sites occupied. During a dose at constant pressure and temperature, adsorption adds to the coverage at p times the fraction of empty sites, and desorption reduces it at q times the coverage. Both rate constants, p and q, are positive. In the theorem on the dose, t is the time since the dose began on a bare surface. In the theorem on the purge, t is the length of the purge, and x is the delay after the start of the purge at which desorption begins, with no adsorption during the purge. The fraction of the initial coverage that remains at the end of the purge is then exp(−q(t − x)).
-/

open Real

namespace AdsorptionAndDesorptionOfCF

/-- The coverage p/(p + q) · (1 − exp(−(p + q)t)) satisfies the rate equation of the dose: its time derivative is the adsorption rate minus the desorption rate. -/
theorem dose_coverage_satisfies_rate_equation (p q t : ℝ) (hp : 0 < p) (hq : 0 < q) (ht : 0 < t) :
    deriv (fun t ↦ p / (p + q) * (1 - exp ((-(p + q)) * t))) t = p * (1 - p / (p + q) * (1 - exp ((-(p + q)) * t))) - q * p / (p + q) * (1 - exp ((-(p + q)) * t)) := by
  have hder : HasDerivAt (fun t ↦ p / (p + q) * (1 - exp ((-(p + q)) * t))) _ t :=
    (((hasDerivAt_id' _).const_mul (-(p + q))).exp.const_sub 1).const_mul (p / (p + q))
  rw [hder.deriv]
  field_simp
  ring

/-- At the plateau coverage p/(p + q), the adsorption rate divided by the coverage equals the desorption rate constant q. -/
theorem plateau_adsorption_rate_div_coverage_eq_desorption_constant (p q : ℝ) (hp : 0 < p) (hq : 0 < q) :
    p * (1 - p / (p + q)) / (p / (p + q)) = q := by
  field_simp
  ring

/-- The derivative of the remaining fraction with respect to the delay x, taken at x = 0, is q times the fraction that remains without a delay. -/
theorem deriv_remaining_fraction_at_zero_delay (q t : ℝ) (hq : 0 < q) (ht : 0 < t) :
    deriv (fun x ↦ exp ((-q) * (t - x))) 0 = q * exp ((-q) * t) := by
  have hder : HasDerivAt (fun x ↦ exp ((-q) * (t - x))) _ 0 :=
    (((hasDerivAt_id' _).const_sub t).const_mul (-q)).exp
  rw [hder.deriv]
  ring

end AdsorptionAndDesorptionOfCF
